import Mathlib

/-!
# Zone radii of a Fresnel zone plate: two algebraic identities

A thin circular zone plate, lit along its axis by a plane wave, focuses X-rays of wavelength L at the first-order focal length fs. The premise is that the path to the focus grows by half a wavelength from one zone boundary to the next. The path from boundary number n, of radius rₙ, to the focus is therefore fs + n·L/2, and Pythagoras' theorem gives rₙ² = (fs + n·L/2)² − fs². The plate has diameter Ds, and its outermost zone has radial width ws, so that zone runs from radius Ds/2 − ws to radius Ds/2. The theorems are the algebraic steps that expand rₙ² and the increase of the squared radius across the outermost zone. In them n, L, fs, Ds and ws are positive real numbers.
-/

open Real

namespace ZoneRadiiOfAFresnelZone

/-- The expression (fs + n·L/2)² − fs² for the squared radius of zone boundary n equals n·L·fs + n²·L²/4. -/
theorem zone_boundary_radius_squared_expansion (n L fs : ℝ) (hn : 0 < n) (hL : 0 < L) (hfs : 0 < fs) :
    (fs + n * L / 2) ^ 2 - fs ^ 2 = n * L * fs + n ^ 2 * L ^ 2 / 4 := by
  ring

/-- The squares of the outer radius Ds/2 and the inner radius Ds/2 − ws of the outermost zone differ by ws·(Ds − ws). -/
theorem squared_radius_increase_across_outermost_zone (Ds ws : ℝ) (hDs : 0 < Ds) (hws : 0 < ws) :
    (Ds / 2) ^ 2 - (Ds / 2 - ws) ^ 2 = ws * (Ds - ws) := by
  ring

end ZoneRadiiOfAFresnelZone
